import Mathlib

/-!
# Adatom density and capping rate on an island with an edge barrier

Atoms land on a flat circular island of radius Ri with flux f (atoms per surface site and second) and diffuse with coefficient D (site areas per second). Lengths are in units of the square root of the area per site, and the spacing of atomic rows is taken as one unit. An extra barrier Eₛ > 0 hinders descent at the edge; el = exp(Eₛ/kT) is the resulting length in the edge condition. Nothing desorbs, and r is the distance from the island centre. The steady adatom density is n(r) = f(Ri² − r²)/(4D) + f·Ri·el/(2D).

Two adatoms that meet form a stable nucleus, which caps the island. For a strong barrier (el ≫ Ri) and rarely occupied islands, the capping rate is A²τ, with arrival rate A = π·Ri²·f and mean residence time τ = Ri·el/(2D).
-/

open Real

namespace AdatomDensityAndCappingRateOn

/-- At the island edge, the density profile n(r) satisfies −D·n′(Ri) = D·n(Ri)/el: the outward diffusion current equals the descent current per unit edge length. -/
theorem adatom_density_satisfies_edge_condition (Ri D f el : ℝ) (hRi : 0 < Ri) (hD : 0 < D) (hf : 0 < f) (hel : 0 < el) :
    (-D) * deriv (fun r ↦ f * (Ri ^ 2 - r ^ 2) / (4 * D) + f * Ri * el / (2 * D)) Ri = D * (f * (Ri ^ 2 - Ri ^ 2) / (4 * D) + f * Ri * el / (2 * D)) / el := by
  have hder : HasDerivAt (fun r ↦ f * (Ri ^ 2 - r ^ 2) / (4 * D) + f * Ri * el / (2 * D)) _ Ri :=
    (((((hasDerivAt_id' _).fun_pow 2).const_sub (Ri ^ 2)).const_mul f).div_const (4 * D)).add_const (f * Ri * el / (2 * D))
  rw [hder.deriv]
  field_simp
  ring

/-- With A = π·Ri²·f and τ = Ri·el/(2D), the capping rate A²τ equals π²·f²·Ri⁵·el/(2D). -/
theorem capping_rate_in_terms_of_island_radius (Ri D f el : ℝ) (hRi : 0 < Ri) (hD : 0 < D) (hf : 0 < f) (hel : 0 < el) :
    (π * Ri ^ 2 * f) ^ 2 * Ri * el / (2 * D) = π ^ 2 * f ^ 2 * Ri ^ 5 * el / (2 * D) := by
  ring

end AdatomDensityAndCappingRateOn
